import Mathlib

/-!
# Equilibrium gallium yield in halide-vapour epitaxy of gallium oxide

Dilute GaCl and O₂ in an inert carrier deposit pure oxide: 2 GaCl + 3/2 O₂ = Ga₂O₃ + Cl₂ (equilibrium constant K). Gases are ideal, enter without Cl₂ and leave in equilibrium. In bar, q and ox are the inlet GaCl and O₂ pressures, Pt the total pressure. yy is the deposited gallium fraction (yield), Dn the outlet-to-inlet total flow ratio.

With constant flow and oxygen pressure and no GaCl₃, the undeposited fraction is uz = 2/(1 + √(1 + 4z)), where z = 2·q·ox^(3/2)·K. For constant standard reaction enthalpy ΔH° and entropy ΔS°, z = bs·exp(hs/Ts), with temperature Ts, hs = −ΔH°/R, bs = 2·q·ox^(3/2)·exp(ΔS°/R) and gas constant R; uT is the undeposited fraction at Ts.

When GaCl + Cl₂ = GaCl₃ is admitted, x1 and x2 are the extents of the oxide and trichloride reactions, in pressure units at constant flow.
-/

open Real

namespace EquilibriumGalliumYieldInHalideVapour

/-- With a nonzero flow ratio Dn = 1 − 5·q·yy/(4·Pt), the outlet partial pressures of GaCl, Cl₂, O₂ and the carrier add up to the total pressure Pt. -/
theorem outlet_partial_pressures_sum_to_total_pressure (q ox Pt yy Dn : ℝ) (hq : 0 < q) (hox : 0 < ox) (hPt : 0 < Pt) (hyy : 0 < yy)
    (hne : Dn ≠ 0) (eDn : Dn = 1 - 5 * q * yy / (4 * Pt)) :
    (q * (1 - yy) + q * yy / 2 + ox - 3 * q * yy / 4 + Pt - q - ox) / Dn = Pt := by
  subst eDn
  grind

/-- The logarithmic response (z/uz)·d(uz)/dz of the undeposited fraction equals −(1 − uz)/(2 − uz), which is −Y/(1 + Y) in terms of the yield Y = 1 − uz. -/
theorem log_response_of_undeposited_fraction_to_z (z uz : ℝ) (hz : 0 < z) (hne : 2 - uz ≠ 0) (euz : uz = 2 / (1 + √(1 + 4 * z))) :
    z * deriv (fun z ↦ 2 / (1 + √(1 + 4 * z))) z / uz = (-(1 - uz)) / (2 - uz) := by
  subst euz
  have hder : HasDerivAt (fun z ↦ 2 / (1 + √(1 + 4 * z))) _ z :=
    (hasDerivAt_const _ 2).fun_div (((((hasDerivAt_id' _).const_mul 4).const_add 1).sqrt (by positivity)).const_add 1) (by positivity)
  rw [hder.deriv]
  grind

/-- For an exothermic reaction (hs > 0), with bs and hs fixed, the derivative of ln uT with respect to the temperature Ts equals [(1 − uT)/(2 − uT)]·hs/Ts². -/
theorem temperature_derivative_of_log_undeposited_fraction (Ts hs bs uT : ℝ) (hTs : 0 < Ts) (hhs : 0 < hs) (hbs : 0 < bs) (hne : 2 - uT ≠ 0)
    (euT : uT = 2 / (1 + √(1 + 4 * bs * exp (hs / Ts)))) :
    deriv (fun Ts ↦ log (2 / (1 + √(1 + 4 * bs * exp (hs / Ts))))) Ts = (1 - uT) / (2 - uT) * hs / Ts ^ 2 := by
  subst euT
  have hder : HasDerivAt (fun Ts ↦ log (2 / (1 + √(1 + 4 * bs * exp (hs / Ts))))) _ Ts :=
    ((hasDerivAt_const _ 2).fun_div ((((((hasDerivAt_const _ hs).fun_div (hasDerivAt_id' _) (by positivity)).exp.const_mul (4 * bs)).const_add 1).sqrt (by positivity)).const_add 1) (by positivity)).log (by positivity)
  rw [hder.deriv]
  grind

/-- The pressures q − 2·x1 − x2 of GaCl, x1 − x2 of Cl₂ and x2 of GaCl₃, each weighted by the number of chlorine atoms in the molecule, add up to the inlet GaCl pressure q. -/
theorem chlorine_balance_with_trichloride (q x1 x2 : ℝ) (hq : 0 < q) (hx1 : 0 < x1) (hx2 : 0 < x2) :
    q - 2 * x1 - x2 + 2 * (x1 - x2) + 3 * x2 = q := by
  ring

end EquilibriumGalliumYieldInHalideVapour
